import Mathlib

/-!
# Scalar factors in the derivative of the Löwdin transformation O^(−1/2)

When Hubbard occupations are defined by projection on Löwdin orbitals, the force on an atom involves ∂X, the derivative of X = O^(−1/2) with respect to a component of that atom's position. Here O is the Hermitian, positive definite overlap matrix of the atomic orbitals. Differentiating XX = O⁻¹ gives (∂X)X + X(∂X) = −O⁻¹(∂O)O⁻¹. In a basis that diagonalises O, this separates into one equation per matrix element:

(1/√za + 1/√zb) (∂X)_ab = −(∂O)_ab / (za·zb).

The symbols za and zb are the positive eigenvalues of O belonging to the eigenvectors a and b. The matrix equation is taken as given; the theorems concern the scalar factors in its solution. In the derivative of 1/√za, za is the variable of differentiation.
-/

open Real

namespace ScalarFactorsInTheDerivativeOf

/-- For positive overlap eigenvalues za and zb, the factor 1/(za·zb·(1/√za + 1/√zb)), which multiplies −(∂O)_ab in (∂X)_ab, equals 1/(za·√zb + zb·√za). -/
theorem lowdin_derivative_factor_simplified (za zb : ℝ) (hza : 0 < za) (hzb : 0 < zb) :
    1 / (za * zb * (1 / √za + 1 / √zb)) = 1 / (za * √zb + zb * √za) := by
  grind

/-- For a positive overlap eigenvalue za, the derivative of 1/√za with respect to za is −1/(2·za·√za). -/
theorem deriv_inverse_sqrt_of_overlap_eigenvalue (za : ℝ) (hza : 0 < za) :
    deriv (fun za ↦ 1 / √za) za = (-1) / (2 * za * √za) := by
  have hder : HasDerivAt (fun za ↦ 1 / √za) _ za :=
    (hasDerivAt_const _ 1).fun_div ((hasDerivAt_id' _).sqrt (by positivity)) (by positivity)
  rw [hder.deriv]
  rw [Real.sq_sqrt (by positivity)]
  ring

end ScalarFactorsInTheDerivativeOf
